import Mathlib

/-!
# Subthreshold swing of a transistor with gate and body driven together

The gate and body voltages V_GS and V_BS of a long n-channel transistor, both referred to the source, change together in subthreshold, with r = dV_BS/dV_GS. The p-type body is uniformly doped, the mobility is constant and the drain bias is small and fixed. The inversion charge is negligible in the charge balance, and interface traps follow the channel electrons.

Co, Cb and Ct are the gate-oxide, depletion and interface-trap capacitances per area. With φ the surface potential referred to the source, a = dφ/dV_GS, and p = φ − V_BS is the band bending. v = kT/q is the thermal voltage. The current I is taken proportional to exp(φ/v)/√p, from the depletion approximation and a linear potential across the thin electron layer. Sg = dV_GS/d(log₁₀ I) is the swing in gate voltage per decade of current.
-/

open Real

namespace SubthresholdSwingOfATransistorWith

/-- The slope a = (Co + r·Cb)/(Co + Cb + Ct) of the surface potential against gate voltage satisfies the charge balance between gate oxide, depletion layer and interface traps. -/
theorem surface_potential_slope_satisfies_charge_balance (Co Cb Ct r a : ℝ) (hCo : 0 < Co) (hCb : 0 < Cb) (hCt : 0 < Ct) (hr : 0 < r)
    (ea : a = (Co + r * Cb) / (Co + Cb + Ct)) :
    Co * (1 - a) = Cb * (a - r) + Ct * a := by
  subst ea
  field_simp
  ring

/-- Dividing ln 10 by the logarithmic current slope a/v − (a − r)/(2p) gives the swing Sg as an explicit formula in the three capacitances, r, v and p. -/
theorem swing_from_logarithmic_current_slope (Co Cb Ct r v p Sg a : ℝ) (hCo : 0 < Co) (hCb : 0 < Cb) (hCt : 0 < Ct) (hr : 0 < r)
    (hv : 0 < v) (hp : 0 < p) (hne : Co + r * Cb + v / (2 * p) * ((r - 1) * Co + r * Ct) ≠ 0)
    (hne1 : a / v - (a - r) / (2 * p) ≠ 0)
    (eSg : Sg = v * log 10 * (Co + Cb + Ct) / (Co + r * Cb + v / (2 * p) * ((r - 1) * Co + r * Ct)))
    (ea : a = (Co + r * Cb) / (Co + Cb + Ct)) :
    log 10 / (a / v - (a - r) / (2 * p)) = Sg := by
  subst ea eSg
  field_simp
  ring

end SubthresholdSwingOfATransistorWith
